import Mathlib

/-!
# Currents in a p-i-n diode during plasma extraction

The undoped base of a p-i-n diode holds a neutral plasma of electrons and holes, each of density n. A constant reverse current removes it by drift, without diffusion, recombination or generation. The anode is at position 0 and supplies no electrons, so a region free of electrons grows from there.

q is the elementary charge, un and up are the electron and hole mobilities, and J is the magnitude of the conduction current density in the plasma, which points toward the anode. Ef is the magnitude of the field in the plasma, and va is the speed of the anode front, which starts at time t = 0. Just behind this front, ps is the hole density and Jcl the magnitude of the hole current density. x is the distance from the anode and eps the permittivity. The field component away from the anode is −J/(q·n·(un + up)) + (q·ps/eps)·(x − va·t) there.
-/

open Real

namespace CurrentsInAPIN

/-- With the field Ef = J/(q·n·(un + up)), the electron and hole drift current densities in the plasma add up to J. -/
theorem electron_and_hole_drift_currents_sum_to_plasma_current (q n J un up Ef : ℝ) (hq : 0 < q) (hn : 0 < n) (hJ : 0 < J) (hun : 0 < un) (hup : 0 < up)
    (eEf : Ef = J / (q * n * (un + up))) :
    q * n * un * Ef + q * n * up * Ef = J := by
  subst eEf
  field_simp

/-- Just behind the anode front, the hole current density J − q·va·ps and the displacement current density, both counted toward the anode, add up to J. -/
theorem hole_and_displacement_currents_sum_to_plasma_current (q n J un up t x ps eps va Jcl : ℝ) (hq : 0 < q) (hn : 0 < n) (hJ : 0 < J) (hun : 0 < un)
    (hup : 0 < up) (ht : 0 < t) (hx : 0 < x) (hps : 0 < ps) (heps : 0 < eps)
    (eva : va = J * un / (q * n * (un + up))) (eJcl : Jcl = J - q * va * ps) :
    Jcl - eps * deriv (fun t ↦ (-(J / (q * n * (un + up)))) + q * ps / eps * (x - J * un / (q * n * (un + up)) * t)) t = J := by
  subst eJcl eva
  have hder : HasDerivAt (fun t ↦ (-(J / (q * n * (un + up)))) + q * ps / eps * (x - J * un / (q * n * (un + up)) * t)) _ t :=
    ((((hasDerivAt_id' _).const_mul (J * un / (q * n * (un + up)))).const_sub x).const_mul (q * ps / eps)).const_add (-(J / (q * n * (un + up))))
  rw [hder.deriv]
  field_simp
  ring

end CurrentsInAPIN
